import Mathlib

/-!
# Shot noise and contrast response of a logarithmic pixel

Photoelectrons reach the node of a logarithmic pixel independently at mean rate r > 0 and leave at random moments by overflow over a barrier; none return from the drain. n is the electron count above the balance point, treated as a real variable. The overflow rate is taken to be r·exp(n/M), where M = mkTC/q² > 0, with slope factor m, Boltzmann constant k, temperature T, constant node capacitance C and elementary charge q. For |n| ≪ M this rate is replaced by its linear form r(1 + n/M). An arrival takes n to n + 1, and a departure takes n to n − 1. d is a relative change of the light intensity, which shifts the settled count by M·log(1 + d), with log the natural logarithm.
-/

open Real

namespace ShotNoiseAndContrastResponseOf

/-- At the balance point n = 0, the derivative of the overflow rate r·exp(n/M) with respect to the electron count n is r/M. -/
theorem overflow_rate_slope_at_balance (M r : ℝ) (hM : 0 < M) (hr : 0 < r) :
    deriv (fun n ↦ r * exp (n / M)) 0 = r / M := by
  have hder : HasDerivAt (fun n ↦ r * exp (n / M)) _ 0 :=
    ((hasDerivAt_id' _).div_const M).exp.const_mul r
  rw [hder.deriv]
  simp
  ring

/-- At a given count n, the changes of n² in an arrival and in a departure, weighted by the arrival rate r and the linearized overflow rate r(1 + n/M) respectively, sum to 2r − 2rn²/M + rn/M. -/
theorem rate_weighted_change_of_squared_count (M r n : ℝ) (hM : 0 < M) (hr : 0 < r) :
    r * ((n + 1) ^ 2 - n ^ 2) + r * (1 + n / M) * ((n - 1) ^ 2 - n ^ 2) = 2 * r - 2 * r * n ^ 2 / M + r * n / M := by
  ring

/-- At d = 0, the derivative of the settled count shift M·log(1 + d) with respect to the relative intensity change d is M. -/
theorem count_shift_slope_at_zero_contrast (M : ℝ) (hM : 0 < M) :
    deriv (fun d ↦ M * log (1 + d)) 0 = M := by
  have hder : HasDerivAt (fun d ↦ M * log (1 + d)) _ 0 :=
    (((hasDerivAt_id' _).const_add 1).log (by positivity)).const_mul M
  rw [hder.deriv]
  ring

end ShotNoiseAndContrastResponseOf
